import Mathlib

/-!
# Permittivity ratios and the p-polarisation factor in thin-film reflection

A thin plane film lies between an ambient, from which light arrives, and a substrate. All three media are nonmagnetic, homogeneous and isotropic, with relative permittivities x1 (ambient), x2 (film) and x3 (substrate), taken here as real and positive. The symbol t is sin²θ, where θ is the angle of incidence measured from the normal.

The reflection amplitude is referred to the first surface the light meets: the film surface, or the bare substrate surface if there is no film. To first order in the film thickness, the relative change of this amplitude caused by the film is proportional to (x2 − x3)/(x3 − x1) for s polarisation. For p polarisation it is the same expression multiplied by the factor F = [1 − x1(x2 + x3)t/(x2x3)] / [1 − (x1 + x3)t/x3].
-/

open Real

namespace PermittivityRatiosAndThePPolarisation

/-- If substrate and ambient differ in permittivity, the ratio (x2 − x3)/(x3 − x1) equals (x2 − x1)/(x3 − x1) minus 1. -/
theorem film_substrate_ratio_eq_film_ambient_ratio_sub_one (x1 x2 x3 : ℝ) (hx1 : 0 < x1) (hx2 : 0 < x2) (hx3 : 0 < x3) (hne : x3 - x1 ≠ 0) :
    (x2 - x3) / (x3 - x1) = (x2 - x1) / (x3 - x1) - 1 := by
  field_simp
  ring

/-- When the film has the permittivity of the ambient, the factor F equals 1 at oblique incidence, provided its denominator is not zero. -/
theorem p_factor_eq_one_of_film_eq_ambient (x1 x3 t : ℝ) (hx1 : 0 < x1) (hx3 : 0 < x3) (ht : 0 < t)
    (hne : 1 - (x1 + x3) * t / x3 ≠ 0) :
    (1 - x1 * (x1 + x3) * t / (x1 * x3)) / (1 - (x1 + x3) * t / x3) = 1 := by
  grind

/-- At normal incidence (t = 0) the factor F equals 1, whatever the three permittivities are. -/
theorem p_factor_eq_one_at_normal_incidence (x1 x2 x3 : ℝ) (hx1 : 0 < x1) (hx2 : 0 < x2) (hx3 : 0 < x3)
    (hne : 1 - (x1 + x3) * 0 / x3 ≠ 0) :
    (1 - x1 * (x2 + x3) * 0 / (x2 * x3)) / (1 - (x1 + x3) * 0 / x3) = 1 := by
  ring

end PermittivityRatiosAndThePPolarisation
